import Mathlib

/-!
# Leading-order width of an electron state in a core behind a barrier shell

An s-state electron of effective mass m occupies a spherical core of radius aa, enclosed by a barrier shell of height V₀ and thickness d. The potential vanishes elsewhere. With an outgoing-wave condition at R = aa + d, its width is Γ = (ħ² Re k/m)·|u(R)|²/N, where k is the complex wavenumber, u the radial function (sin kr in the core) and N = ∫₀ᴿ|u|² dr.

For d → ∞, kk is the lowest bound level's wavenumber and qq its decay constant in the barrier, so kk² + qq² = 2mV₀/ħ². Taken as given for thick shells are |u(R)|² ≃ 4·kk²·qq²·exp(−2·qq·d)/(kk² + qq²)² and the limiting contributions to N: aa/2 + qq/(2(kk² + qq²)) from the core and kk²/(2·qq·(kk² + qq²)) from the shell. The theorems are the algebraic steps combining these expressions, for positive kk, qq and aa.
-/

open Real

namespace LeadingOrderWidthOfAnElectron

/-- The core and shell contributions to the interior norm in the thick-shell limit add up to (aa + 1/qq)/2. -/
theorem core_and_shell_norm_contributions_sum (kk qq aa : ℝ) (hkk : 0 < kk) (hqq : 0 < qq) (haa : 0 < aa) :
    aa / 2 + qq / (2 * (kk ^ 2 + qq ^ 2)) + kk ^ 2 / (2 * qq * (kk ^ 2 + qq ^ 2)) = (aa + 1 / qq) / 2 := by
  field_simp
  ring

/-- The wavenumber kk times the prefactor of exp(−2·qq·d) in |u(R)|², divided by the limiting norm (aa + 1/qq)/2, equals 8·kk³·qq³/((kk² + qq²)²·(1 + qq·aa)). This is the leading-order width without its factor (ħ²/m)·exp(−2·qq·d). -/
theorem leading_order_width_prefactor_from_flux_over_norm (kk qq aa : ℝ) (hkk : 0 < kk) (hqq : 0 < qq) (haa : 0 < aa) :
    kk * (4 * kk ^ 2 * qq ^ 2 / (kk ^ 2 + qq ^ 2) ^ 2) / ((aa + 1 / qq) / 2) = 8 * kk ^ 3 * qq ^ 3 / ((kk ^ 2 + qq ^ 2) ^ 2 * (1 + qq * aa)) := by
  field_simp
  ring

end LeadingOrderWidthOfAnElectron
